import Mathlib

/-!
# Molecule counting for a phosphine feed at constant total pressure

A feed of phosphine in hydrogen can keep a phosphide from decomposing into liquid metal and gaseous phosphorus. Here the ideal gas equilibrates at constant total pressure, with phosphorus carried only by PH₃, P₂ and P₄ and none exchanged with the condensed phases. The reactions 2 PH₃ → P₂ + 3 H₂ and 4 PH₃ → P₄ + 6 H₂ change the number of molecules.

n0 and nH are the numbers of PH₃ and H₂ molecules at the inlet; n2 and n4 are the numbers of P₂ and P₄ molecules after equilibration. All four are treated as positive real numbers. Atom conservation leaves n0 − 2·n2 − 4·n4 molecules of PH₃ and nH + (3/2)(2·n2 + 4·n4) molecules of H₂. A mole fraction times the total pressure is the corresponding partial pressure.
-/

open Real

namespace MoleculeCountingForAPhosphineFeed

/-- The numbers of PH₃, P₂, P₄ and H₂ molecules after equilibration sum to n0 + nH + 2·n2 + 3·n4. Each P₂ formed thus adds two molecules to the inlet total, and each P₄ adds three. -/
theorem total_molecule_count_after_equilibration (n0 nH n2 n4 : ℝ) (hn0 : 0 < n0) (hnH : 0 < nH) (hn2 : 0 < n2) (hn4 : 0 < n4) :
    n0 - 2 * n2 - 4 * n4 + n2 + n4 + nH + 3 / 2 * (2 * n2 + 4 * n4) = n0 + nH + 2 * n2 + 3 * n4 := by
  ring

/-- The inlet mole fraction of phosphine, n0/(n0 + nH), equals the number of phosphorus atoms per molecule of equilibrated gas, n0/(n0 + nH + 2·n2 + 3·n4), divided by 1 − (2x₂ + 3x₄). Here x₂ and x₄ are the mole fractions of P₂ and P₄ in the equilibrated gas, and the divisor is assumed nonzero. -/
theorem inlet_phosphine_fraction_from_equilibrated_gas (n0 nH n2 n4 : ℝ) (hn0 : 0 < n0) (hnH : 0 < nH) (hn2 : 0 < n2) (hn4 : 0 < n4)
    (hne : 1 - (2 * n2 + 3 * n4) / (n0 + nH + 2 * n2 + 3 * n4) ≠ 0) :
    n0 / (n0 + nH) = n0 / (n0 + nH + 2 * n2 + 3 * n4) / (1 - (2 * n2 + 3 * n4) / (n0 + nH + 2 * n2 + 3 * n4)) := by
  grind

end MoleculeCountingForAPhosphineFeed
